# Focal averaging over a Gaussian beam: I Y′(I) = π P(I) for continuous, nonnegative, at most linear responses

Let J > 0 be the local peak intensity of a laser pulse and P(J) the response of one target molecule there, for instance its ionisation probability after the pulse. The beam has the radial profile

J(r) = I exp(−r²),

where I > 0 is the value of J on the axis, called the peak intensity below, and r is the distance from the axis in units of the radius at which the intensity has fallen to I/e. For a beam written as exp(−2ρ²/w²), with ρ the physical distance, this means r = √2 ρ/w. The focal-averaged yield is

Y(I) = ∫ over r > 0 of 2πr P(I exp(−r²)) dr.

For a target of uniform areal density, the physical yield is Y times that density times the square of the radius unit.

The response is assumed to be continuous for J > 0 and to satisfy 0 ≤ P(J) ≤ CJ with some constant C. The linear bound says that the response dies out at least as fast as a one-photon process when the light becomes weak.

## The yield, its slope and its logarithmic growth

Under these assumptions Y(I) is finite and differentiable for every I > 0, and

I Y′(I) = π P(I).

If P(J) = 1 for all J ≥ I_s, where I_s > 0 is a saturation intensity, then for I ≥ I_s

Y(I) = Y(I_s) + π log(I/I_s).

Conversely, if the yield follows this law for all I ≥ I_s, then P(I) = 1 for every I > I_s.

## One table of P(J) for all peak intensities in its range

A real-time TDDFT code typically produces P at a set of fixed intensities, whereas a yield collected from the whole focus is a sum over many local intensities. The derivation below gives

Y(I) = π ∫ from 0 to I of P(J)/J dJ,

so a single cumulative integral over the table yields Y at every peak intensity up to the last entry, with no radial grid. In the other direction, the slope of Y against log I, divided by π, returns the single-molecule response. Both uses are tied to a Gaussian profile that does not vary along the beam axis.

The interpolant must satisfy the assumptions too. Linear interpolation of nonnegative data does so if the table starts with P(0) = 0 and is continued as a constant above its last entry. A cubic spline may undershoot zero.

Two closed forms can be used to test an implementation. If P(J) = c J^(n+1) for 0 < J ≤ I, with n = 0, 1, 2, …, then

Y(I) = π c I^(n+1)/(n+1).

For P(J) = min(J, 1), the yield is π(1 + log I) when I ≥ 1.

## From radius to intensity

Define the intensity sum

S(I) = ∫ from 0 to I of P(J)/J dJ.

Since 0 ≤ P(J)/J ≤ C, the integral exists and 0 ≤ S(I) ≤ CI. The integrand is continuous at I > 0, so S′(I) = P(I)/I.

Along the radius, dJ/dr = −2r J(r). The chain rule gives

d/dr [−π S(J(r))] = −π · P(J(r))/J(r) · (−2r J(r)) = 2πr P(J(r)).

Integrating from 0 to R,

∫ from 0 to R of 2πr P(J(r)) dr = π S(I) − π S(I exp(−R²)).

The last term lies between 0 and πCI exp(−R²) in size and vanishes as R → ∞. The integrand is nonnegative, so convergence of these partial integrals makes it integrable, and Y(I) = π S(I). Differentiating in I gives Y′(I) = π P(I)/I, which is the identity.

Above saturation,

Y(I) − Y(I_s) = π ∫ from I_s to I of dJ/J = π log(I/I_s).

For the converse, differentiate the logarithmic law at I > I_s. The slope is π/I, and it is also π P(I)/I, so P(I) = 1.

For the power law, P(J)/J = c J^n, whose integral from 0 to I is c I^(n+1)/(n+1). With n = 0 and c = 1 this gives Y(1) = π for the response min(J, 1), and the logarithmic law with I_s = 1 supplies the rest.

## The Lean file

```lean
import Mathlib

open MeasureTheory Set Filter
open scoped Real Topology

namespace FocalAveraging

noncomputable section

/-- A response `P` to the local intensity `J > 0`: continuous, nonnegative and
at most linear, `P J ≤ C * J`. -/
structure IsResponse (P : ℝ → ℝ) (C : ℝ) : Prop where
  cont : ContinuousOn P (Ioi 0)
  nonneg : ∀ J, 0 < J → 0 ≤ P J
  le_linear : ∀ J, 0 < J → P J ≤ C * J

/-- The focal-averaged yield at peak intensity `I` for the radial beam profile `I * exp (-r ^ 2)`,
with `r` in units of the radius at which the intensity is `I / e`. -/
def focalYield (P : ℝ → ℝ) (I : ℝ) : ℝ :=
  ∫ r in Ioi (0 : ℝ), 2 * π * r * P (I * Real.exp (-r ^ 2))

/-- The response summed over local intensities `0 < J ≤ I` with weight `1 / J`,
for a peak intensity `I ≥ 0`. -/
def intensitySum (P : ℝ → ℝ) (I : ℝ) : ℝ :=
  ∫ J in (0 : ℝ)..I, P J / J

variable {P : ℝ → ℝ} {C : ℝ}

/-- For a nonnegative, at most linear response, the response per unit intensity is bounded by `C` at
every positive intensity. -/
theorem IsResponse.norm_div_le (h : IsResponse P C) {J : ℝ} (hJ : 0 < J) :
    ‖P J / J‖ ≤ C := by
  rw [Real.norm_eq_abs, abs_of_nonneg (div_nonneg (h.nonneg J hJ) hJ.le), div_le_iff₀ hJ]
  exact h.le_linear J hJ

/-- For a continuous, nonnegative, at most linear response, `P J / J` is integrable
from zero up to any peak intensity `I ≥ 0`. -/
theorem IsResponse.integrable_div (h : IsResponse P C) {I : ℝ} (hI : 0 ≤ I) :
    IntervalIntegrable (fun J => P J / J) volume 0 I := by
  have hc : ContinuousOn (fun J => P J / J) (Ioi 0) :=
    h.cont.div continuousOn_id (fun J hJ => (mem_Ioi.1 hJ).ne')
  rw [intervalIntegrable_iff_integrableOn_Ioc_of_le hI]
  have hC : IntegrableOn (fun _ : ℝ => C) (Ioc 0 I) volume :=
    continuous_const.integrableOn_Ioc
  refine Integrable.mono' hC ?_ ?_
  · exact (hc.mono Ioc_subset_Ioi_self).aestronglyMeasurable measurableSet_Ioc
  · exact ae_restrict_of_forall_mem measurableSet_Ioc fun J hJ => h.norm_div_le hJ.1

/-- For a continuous, nonnegative, at most linear response, the intensity sum grows
at the rate `P I / I` at every `I > 0`. -/
theorem IsResponse.hasDerivAt_intensitySum (h : IsResponse P C) {I : ℝ} (hI : 0 < I) :
    HasDerivAt (intensitySum P) (P I / I) I := by
  have hc : ContinuousOn (fun J => P J / J) (Ioi 0) :=
    h.cont.div continuousOn_id (fun J hJ => (mem_Ioi.1 hJ).ne')
  exact intervalIntegral.integral_hasDerivAt_right (h.integrable_div hI.le)
    (ContinuousOn.stronglyMeasurableAtFilter isOpen_Ioi hc I hI)
    (hc.continuousAt (Ioi_mem_nhds hI))

/-- For a continuous, nonnegative, at most linear response and `I > 0`, the focal integrand
is integrable and the yield is `π` times the intensity sum. -/
theorem IsResponse.focalYield_eq (h : IsResponse P C) {I : ℝ} (hI : 0 < I) :
    IntegrableOn (fun r => 2 * π * r * P (I * Real.exp (-r ^ 2))) (Ioi 0) ∧
      focalYield P I = π * intensitySum P I := by
  have hpos : ∀ r : ℝ, 0 < I * Real.exp (-r ^ 2) := fun r => mul_pos hI (Real.exp_pos _)
  -- an antiderivative in the radius
  have hd : ∀ r ∈ Ici (0 : ℝ),
      HasDerivAt (fun r : ℝ => -(π * intensitySum P (I * Real.exp (-r ^ 2))))
        (2 * π * r * P (I * Real.exp (-r ^ 2))) r := by
    intro r _
    have h1 : HasDerivAt (fun r : ℝ => -r ^ 2) (-(2 * r)) r := by
      simpa using (hasDerivAt_pow 2 r).fun_neg
    have h2 : HasDerivAt (fun r : ℝ => I * Real.exp (-r ^ 2))
        (I * (Real.exp (-r ^ 2) * (-(2 * r)))) r := h1.exp.const_mul I
    have h3 := (((h.hasDerivAt_intensitySum (hpos r)).comp r h2).const_mul π).fun_neg
    refine h3.congr_deriv ?_
    have h4 := div_mul_cancel₀ (P (I * Real.exp (-r ^ 2))) (hpos r).ne'
    linear_combination (2 * π * r) * h4
  have hn : ∀ r ∈ Ioi (0 : ℝ), 0 ≤ 2 * π * r * P (I * Real.exp (-r ^ 2)) := by
    intro r hr
    exact mul_nonneg (mul_nonneg (by positivity) (mem_Ioi.1 hr).le) (h.nonneg _ (hpos r))
  -- the linear bound makes the antiderivative vanish far from the axis
  have hb : ∀ x : ℝ, 0 < x → ‖intensitySum P x‖ ≤ C * x := by
    intro x hx
    have h5 := intervalIntegral.norm_integral_le_of_norm_le_const (a := 0) (b := x)
      (C := C) (f := fun J => P J / J) (fun J hJ => h.norm_div_le (by
        rw [uIoc_of_le hx.le] at hJ
        exact hJ.1))
    rwa [sub_zero, abs_of_pos hx] at h5
  have hx : Tendsto (fun r : ℝ => C * (I * Real.exp (-r ^ 2))) atTop (𝓝 0) := by
    have h6 := ((Real.tendsto_exp_neg_atTop_nhds_zero.comp
      (tendsto_pow_atTop (α := ℝ) two_ne_zero)).const_mul I).const_mul C
    simpa only [Function.comp_def, mul_zero] using h6
  have hs : Tendsto (fun r : ℝ => intensitySum P (I * Real.exp (-r ^ 2))) atTop (𝓝 0) :=
    squeeze_zero_norm (fun r => hb _ (hpos r)) hx
  have hl : Tendsto (fun r : ℝ => -(π * intensitySum P (I * Real.exp (-r ^ 2))))
      atTop (𝓝 0) := by
    simpa only [mul_zero, neg_zero] using (hs.const_mul π).neg
  refine ⟨integrableOn_Ioi_deriv_of_nonneg' hd hn hl, ?_⟩
  rw [focalYield, integral_Ioi_of_hasDerivAt_of_nonneg' hd hn hl]
  simp

/-- For a continuous, nonnegative, at most linear response, the yield has derivative
`π * P I / I` at every peak intensity `I > 0`. -/
theorem IsResponse.hasDerivAt_focalYield (h : IsResponse P C) {I : ℝ} (hI : 0 < I) :
    HasDerivAt (focalYield P) (π * (P I / I)) I := by
  refine ((h.hasDerivAt_intensitySum hI).const_mul π).congr_of_eventuallyEq ?_
  filter_upwards [Ioi_mem_nhds hI] with x hx
  exact (h.focalYield_eq hx).2

/-- For a continuous, nonnegative, at most linear response and `I > 0`, the focal average is
finite, differentiable in the peak intensity, and satisfies `I Y'(I) = π P(I)`. -/
theorem focal_averaging (h : IsResponse P C) {I : ℝ} (hI : 0 < I) :
    IntegrableOn (fun r => 2 * π * r * P (I * Real.exp (-r ^ 2))) (Ioi 0) ∧
      DifferentiableAt ℝ (focalYield P) I ∧ I * deriv (focalYield P) I = π * P I := by
  have hd := h.hasDerivAt_focalYield hI
  refine ⟨(h.focalYield_eq hI).1, hd.differentiableAt, ?_⟩
  rw [hd.deriv]
  field_simp

/-- If a continuous, nonnegative, at most linear response equals one from `Is > 0` upwards,
the yield grows there exactly as `π log (I / Is)`. -/
theorem yield_above_saturation (h : IsResponse P C) {Is I : ℝ} (hIs : 0 < Is)
    (hsat : ∀ J, Is ≤ J → P J = 1) (hI : Is ≤ I) :
    focalYield P I = focalYield P Is + π * Real.log (I / Is) := by
  have hI0 : 0 < I := hIs.trans_le hI
  have split := intervalIntegral.integral_interval_sub_left
    (h.integrable_div hI0.le) (h.integrable_div hIs.le)
  have tail : ∫ J in Is..I, P J / J = Real.log (I / Is) := by
    rw [← integral_one_div_of_pos hIs hI0]
    apply intervalIntegral.integral_congr
    intro J hJ
    rw [uIcc_of_le hI] at hJ
    simp only [hsat J hJ.1]
  rw [(h.focalYield_eq hI0).2, (h.focalYield_eq hIs).2]
  unfold intensitySum
  linear_combination π * (split.trans tail)

/-- Conversely, if the yield of a continuous, nonnegative, at most linear response grows as
`π log (I / Is)` from `Is > 0` upwards, the response equals one above `Is`. -/
theorem saturation_of_log_yield (h : IsResponse P C) {Is : ℝ} (hIs : 0 < Is)
    (hlog : ∀ I, Is ≤ I → focalYield P I = focalYield P Is + π * Real.log (I / Is))
    {I : ℝ} (hI : Is < I) : P I = 1 := by
  have hI0 : 0 < I := hIs.trans hI
  have h1 : HasDerivAt (fun x : ℝ => Real.log (x / Is)) (1 / I) I := by
    refine (((hasDerivAt_id' I).div_const Is).log (div_pos hI0 hIs).ne').congr_deriv ?_
    field_simp
  have h2 : HasDerivAt (focalYield P) (π * (1 / I)) I := by
    refine ((h1.const_mul π).const_add (focalYield P Is)).congr_of_eventuallyEq ?_
    filter_upwards [Ioi_mem_nhds hI] with x hx
    exact hlog x (mem_Ioi.1 hx).le
  -- the two expressions for the slope of the yield agree
  have h3 := mul_left_cancel₀ Real.pi_ne_zero ((h.hasDerivAt_focalYield hI0).unique h2)
  exact (div_left_inj' hI0.ne').1 h3

/-- If a continuous, nonnegative, at most linear response follows the `(n + 1)`-photon law
`c * J ^ (n + 1)` up to the peak intensity `I > 0`, the yield at `I` has the same power. -/
theorem multiphoton_yield (h : IsResponse P C) {I c : ℝ} {n : ℕ} (hI : 0 < I)
    (hp : ∀ J, 0 < J → J ≤ I → P J = c * J ^ (n + 1)) :
    focalYield P I = π * c * I ^ (n + 1) / (n + 1) := by
  have e : intensitySum P I = ∫ J in (0 : ℝ)..I, c * J ^ n := by
    unfold intensitySum
    rw [intervalIntegral.integral_of_le hI.le, intervalIntegral.integral_of_le hI.le]
    refine setIntegral_congr_fun measurableSet_Ioc fun J hJ => ?_
    simp only [hp J hJ.1 hJ.2]
    rw [div_eq_iff hJ.1.ne', pow_succ]
    ring
  rw [(h.focalYield_eq hI).2, e, intervalIntegral.integral_const_mul, integral_pow,
    zero_pow (by omega : n + 1 ≠ 0)]
  ring

/-- The response `min J 1`, linear up to `J = 1` and constant beyond, is continuous,
nonnegative and at most linear, and its yield is `π (1 + log I)` for `I ≥ 1`. -/
theorem linear_saturation_witness :
    IsResponse (fun J : ℝ => min J 1) 1 ∧
      ∀ I : ℝ, 1 ≤ I → focalYield (fun J : ℝ => min J 1) I = π * (1 + Real.log I) := by
  have h : IsResponse (fun J : ℝ => min J 1) 1 :=
    { cont := (continuous_id.min continuous_const).continuousOn
      nonneg := fun J hJ => le_min hJ.le zero_le_one
      le_linear := fun J _ => by
        rw [one_mul]
        exact min_le_left J 1 }
  refine ⟨h, fun I hI => ?_⟩
  have a := yield_above_saturation h one_pos (fun J hJ => min_eq_right hJ) hI
  have b := multiphoton_yield h (I := 1) (c := 1) (n := 0) one_pos
    (fun J _ hJ => by simp [hJ])
  rw [a, b]
  simp only [Nat.cast_zero, div_one]
  ring

end

end FocalAveraging
```

```lean
#print axioms FocalAveraging.focal_averaging
#print axioms FocalAveraging.saturation_of_log_yield
```

```
'FocalAveraging.focal_averaging' depends on axioms: [propext, Classical.choice, Quot.sound]
'FocalAveraging.saturation_of_log_yield' depends on axioms: [propext, Classical.choice, Quot.sound]
```

## How the Lean statements and lemmas correspond to the derivation

`IsResponse P C` collects the three assumptions on P. They concern only positive arguments, so the value of `P` at zero is free. `focalYield P I` is Y(I), a Lebesgue integral over `Ioi 0`, and `intensitySum P I` is S(I). The saturation intensity I_s is written `Is`. All quantities are real numbers without units.

The main theorem, `focal_averaging`, has three parts: the focal integrand is integrable, the yield is differentiable at `I`, and the identity holds. The first two are needed for the third to have its physical meaning, because Lean assigns the value 0 to the integral of a non-integrable function and to a derivative that does not exist.

The lemma `norm_div_le` bounds P(J)/J by C, and `integrable_div` compares it with that constant on (0, I]. `hasDerivAt_intensitySum` is the fundamental theorem of calculus for S.

The change from radius to intensity is in `focalYield_eq`. There `hd` is the chain-rule computation, `hn` the sign of the integrand, `hb` the bound on S, and `hl` the vanishing of the antiderivative at large r. Mathlib's theorems on nonnegative derivatives over a half-line then give both integrability and the value of the integral. `hasDerivAt_focalYield` transfers the derivative of π S to Y, since the two functions agree near I.

In `yield_above_saturation`, `split` cuts the intensity integral at `Is` and `tail` evaluates the upper part as a logarithm. `saturation_of_log_yield` computes the slope of the yield in two ways and uses the uniqueness of derivatives. `multiphoton_yield` and `linear_saturation_witness` are the two closed forms; the latter also confirms that min(J, 1) satisfies the assumptions with C = 1.

## A constant background breaks the average, and other limits

Suppose the linear bound is removed and P(J) = 1 for all J > 0. This response is continuous, nonnegative and bounded, yet

∫ from 0 to R of 2πr dr = πR²,

which grows without limit. What fails is the integrability of P(J)/J near J = 0; the linear bound is a convenient sufficient condition for it. In a simulation, the same trouble arises when P has a small constant floor ε at low intensity, for example from spurious norm loss at an absorbing boundary. The floor makes the radial integral grow like πεR² at large R, so the result depends on where the grid ends. Such a background should be removed before averaging.

The theorems concern the exact integral of a given function P. They put no bound on quadrature or interpolation errors, and they say nothing about the quality of the exchange-correlation functional or of the observable from which P was computed. Exact saturation, P = 1 from I_s upwards, is a hypothesis; a computed ionisation probability may only approach 1.

The beam model is also idealised. Each molecule responds only to its local peak intensity, the target is uniform across the beam, and the pulse is not altered by the medium. A target long enough for the beam to widen along its axis needs a different volume weight, and the factor π P(I) should not be carried over to it.
